import Mathlib

/-!
# Phase noise of a linear noisy tank: Leeson's formula, buffer floor, drive and loading

An oscillator is modelled as a series LCR tank whose loss a negative resistance cancels, with white voltage noise of one-sided density 4·Fs·th·Rt. Leeson's two-sided phase spectrum is (2·Fs·th/P)·[wr/(2·Qs·w)]². Here wr is the resonant angular frequency, w the angular offset, Lm the inductance, Rt the total resistance, Qs = wr·Lm/Rt the loaded quality factor, wb = wr/(2·Qs) the half-bandwidth, x = w/wb, A the current amplitude, P = Rt·A²/2 the dissipated power, th the thermal energy kT, and Fs the noise factor (the output buffer's, in the floor theorem).

In the reactance theorem u = w/wr; in the drive theorem u is the fractional amplitude deviation, and the resonance shifts by the fraction b·P·(1+u)². In the loading theorem, Rt and Qs are the crystal's own resistance and unloaded quality factor, and the load adds resistance r·Rt.
-/

open Real

namespace PhaseNoiseOfALinearNoisy

/-- The voltage noise density 4·Fs·th·Rt divided by (2·Lm·A·w)² equals Leeson's expression with dissipated power Rt·A²/2 and loaded quality factor wr·Lm/Rt. -/
theorem voltage_noise_over_reactance_eq_leeson_form (w wr Lm Rt A th Fs : ℝ) (hw : 0 < w) (hwr : 0 < wr) (hLm : 0 < Lm) (hRt : 0 < Rt)
    (hA : 0 < A) (hth : 0 < th) (hFs : 0 < Fs) :
    4 * Fs * th * Rt / (2 * Lm * A * w) ^ 2 = 2 * Fs * th / (Rt * A ^ 2 / 2) * (wr / (2 * (wr * Lm / Rt) * w)) ^ 2 := by
  field_simp
  ring

/-- With resonant frequency 2·Qs·wb and offset x·wb, Leeson's expression multiplied by the half-bandwidth wb equals ε/x², where ε = 2·Fs·th·wb/P. -/
theorem leeson_dimensionless_form (th Fs Qs wb x P : ℝ) (hth : 0 < th) (hFs : 0 < Fs) (hQs : 0 < Qs) (hwb : 0 < wb)
    (hx : 0 < x) (hP : 0 < P) :
    wb * (2 * Fs * th / P) * (2 * Qs * wb / (2 * Qs * (x * wb))) ^ 2 = 2 * Fs * th * wb / P / x ^ 2 := by
  field_simp

/-- The buffer's current noise density 4·Fs·th/Rt divided by the squared current amplitude equals 2·Fs·th divided by the dissipated power Rt·A²/2. -/
theorem buffer_floor_in_terms_of_power (Rt A th Fs : ℝ) (hRt : 0 < Rt) (hA : 0 < A) (hth : 0 < th) (hFs : 0 < Fs) :
    4 * Fs * th / Rt / A ^ 2 = 2 * Fs * th / (Rt * A ^ 2 / 2) := by
  ring

/-- At a fractional offset u > 0 from resonance, the square of the linearized reactance 2·Lm·u·wr divided by the square of the full reactance Lm·(wr·(1 + u) − wr/(1 + u)) equals (1 + u)²/(1 + u/2)². -/
theorem linearized_to_full_reactance_squared_ratio (wr Lm u : ℝ) (hwr : 0 < wr) (hLm : 0 < Lm) (hu : 0 < u)
    (hne : (Lm * (wr * (1 + u) - wr / (1 + u))) ^ 2 ≠ 0) :
    (2 * Lm * u * wr) ^ 2 / (Lm * (wr * (1 + u) - wr / (1 + u))) ^ 2 = (1 + u) ^ 2 / (1 + u / 2) ^ 2 := by
  grind

/-- The derivative of the drive-induced angular frequency shift wr·b·P·(1 + u)² with respect to the fractional amplitude deviation u is 2·b·wr·P at u = 0. -/
theorem drive_frequency_shift_slope_in_amplitude (wr b P : ℝ) (hwr : 0 < wr) (hb : 0 < b) (hP : 0 < P) :
    deriv (fun u ↦ wr * b * P * (1 + u) ^ 2) 0 = 2 * b * wr * P := by
  have hder : HasDerivAt (fun u ↦ wr * b * P * (1 + u) ^ 2) _ 0 :=
    (((hasDerivAt_id' _).const_add 1).fun_pow 2).const_mul (wr * b * P)
  rw [hder.deriv]
  ring

/-- Raising the resistance from Rt to Rt·(1 + r) and lowering the quality factor from Qs to Qs/(1 + r) multiplies Leeson's expression by 1 + r, at fixed current amplitude, noise factor, temperature, resonant frequency and offset. -/
theorem loading_scales_leeson_by_one_add_r (w wr Rt A th Fs Qs r : ℝ) (hw : 0 < w) (hwr : 0 < wr) (hRt : 0 < Rt) (hA : 0 < A)
    (hth : 0 < th) (hFs : 0 < Fs) (hQs : 0 < Qs) (hr : 0 < r) :
    2 * Fs * th / (Rt * (1 + r) * A ^ 2 / 2) * (wr / (2 * (Qs / (1 + r)) * w)) ^ 2 / (2 * Fs * th / (Rt * A ^ 2 / 2) * (wr / (2 * Qs * w)) ^ 2) = 1 + r := by
  field_simp

end PhaseNoiseOfALinearNoisy
